import Mathlib

/-!
# Haldane–Rezayi state: a relative derivative and a spin-exchange identity

Spin-½ fermions occupy the lowest Landau level, with an interaction that penalises only relative angular momentum 1. The coordinates z1, z2 belong to up particles and w1, w2 to down particles; they are complex in the physical problem and real in the theorems. For two up particles and one down particle at w, a zero-energy polynomial Ψ must satisfy (∂Ψ/∂z1 − ∂Ψ/∂w) = 0 at w = z1. The first theorem evaluates this difference for a cubic polynomial.

For four particles, P2 is the Haldane–Rezayi polynomial without its Gaussian factors: the determinant of the 2×2 matrix 1/(zᵢ − wⱼ)², times the squared product of all pair differences, with the denominators cancelled. S1 is P2 with z1 and w1 exchanged, and S2 is P2 with z1 and w2 exchanged.
-/

open Real

namespace HaldaneRezayiStateARelativeDerivative

/-- For the polynomial (z1 − z2)³, the derivative with respect to z1 minus the derivative with respect to w, which is zero, equals 3(z1 − z2)². -/
theorem relative_derivative_of_cubic (z1 z2 : ℝ) :
    deriv (fun z1 ↦ (z1 - z2) ^ 3) z1 - 0 = 3 * (z1 - z2) ^ 2 := by
  have hder : HasDerivAt (fun z1 ↦ (z1 - z2) ^ 3) _ z1 :=
    ((hasDerivAt_id' _).sub_const z2).fun_pow 3
  rw [hder.deriv]
  ring

/-- The four-particle Haldane–Rezayi polynomial equals the sum of the two polynomials obtained from it by exchanging the up coordinate z1 with each of the down coordinates w1 and w2. -/
theorem haldane_rezayi_four_particle_eq_sum_of_exchanges (z1 z2 w1 w2 P2 S1 S2 : ℝ)
    (eP2 : P2 = (z1 - z2) ^ 2 * (w1 - w2) ^ 2 * ((z1 - w2) ^ 2 * (z2 - w1) ^ 2 - (z1 - w1) ^ 2 * (z2 - w2) ^ 2))
    (eS1 : S1 = (w1 - z2) ^ 2 * (z1 - w2) ^ 2 * ((w1 - w2) ^ 2 * (z2 - z1) ^ 2 - (w1 - z1) ^ 2 * (z2 - w2) ^ 2))
    (eS2 : S2 = (w2 - z2) ^ 2 * (w1 - z1) ^ 2 * ((w2 - z1) ^ 2 * (z2 - w1) ^ 2 - (w2 - w1) ^ 2 * (z2 - z1) ^ 2)) :
    P2 = S1 + S2 := by
  subst eS2 eS1 eP2
  ring

end HaldaneRezayiStateARelativeDerivative
